import Mathlib

/-!
# Gas uptake by the reactive wall of a cylindrical hole

Cl₂ diffuses steadily into a cylindrical hole in germanium (radius r, depth L, inert floor) and etches the side wall. The mouth density is n₀. Molecules collide only with the wall and are consumed with probability s ≪ 1 per collision. The Knudsen diffusion coefficient is D = 2rv̄/3, with mean speed v̄. The Thiele modulus is f = (L/r)√(3s)/2, so f² = bs with b = 3L²/(4r²). The scaled uptake is the number of molecules consumed per second divided by πr²Dn₀/L.

Treating the hole as one well-mixed box, fed through a conductance πr²D/L, gives the scaled uptake bs/(1 + bs). In the continuous diffusion model, the density divided by n₀ is cosh(f(1 − x))/cosh f, where x is the distance from the mouth divided by L. Its negative slope at x = 0 is the scaled uptake.
-/

open Real

namespace GasUptakeByTheReactiveWall

/-- For positive s and b, the logarithmic derivative of the one-box scaled uptake bs/(1 + bs) with respect to ln s, at fixed b, is 1/(1 + bs). -/
theorem box_uptake_log_derivative_in_reaction_probability (s b : ℝ) (hs : 0 < s) (hb : 0 < b) :
    s * deriv (fun s ↦ log (b * s / (1 + b * s))) s = 1 / (1 + b * s) := by
  have hder : HasDerivAt (fun s ↦ log (b * s / (1 + b * s))) _ s :=
    (((hasDerivAt_id' _).const_mul b).fun_div (((hasDerivAt_id' _).const_mul b).const_add 1) (by positivity)).log (by positivity)
  rw [hder.deriv]
  field_simp
  ring

/-- For a positive Thiele modulus f, the negative slope of the relative density cosh(f(1 − x))/cosh f with respect to the scaled depth x equals f tanh f at the mouth, x = 0. -/
theorem finite_hole_negative_density_slope_at_mouth (f : ℝ) (hf : 0 < f) :
    -deriv (fun x ↦ cosh (f * (1 - x)) / cosh f) 0 = f * tanh f := by
  have hder : HasDerivAt (fun x ↦ cosh (f * (1 - x)) / cosh f) _ 0 :=
    (((hasDerivAt_id' _).const_sub 1).const_mul f).cosh.div_const (cosh f)
  rw [hder.deriv]
  simp only [Real.sinh_eq, Real.cosh_eq, Real.tanh_eq_sinh_div_cosh]
  field_simp
  ring

end GasUptakeByTheReactiveWall
